import Mathlib

/-!
# Knock-on electron spectrum of a heavy charged particle

A point projectile (mass M, charge ze, spin 0 or 1/2, neither electron nor positron) scatters elastically by one-photon exchange off a free electron of mass m at rest. Initial spins are averaged and final spins summed; ħ = c = 1. The projectile has laboratory momentum p, total energy En and speed β = p/En. The electron receives kinetic energy T and momentum kk; u is the cosine of its angle to the beam. Tm is the largest energy transfer and x = T/Tm. The invariant ss is the squared centre-of-momentum energy, ts the squared four-momentum transfer. The spectrum is dσ/dT = 2πz²α²B/(mβ²T²), with α the fine-structure constant; the bracket B is B0s for spin 0 and B1s for spin 1/2. K and P denote the sums of initial and final four-momenta of electron and projectile, respectively.
-/

open Real

namespace KnockOnElectronSpectrumOfA

/-- For an outgoing electron on its mass shell, kk = √(T(T + 2m)), the squared four-momentum transfer T² − kk² equals −2mT. -/
theorem squared_momentum_transfer_from_kinetic_energy (m T kk : ℝ) (hm : 0 < m) (hT : 0 < T) (ekk : kk = √(T * (T + 2 * m))) :
    T ^ 2 - kk ^ 2 = (-2) * m * T := by
  subst ekk
  rw [Real.sq_sqrt (by positivity)]
  ring

/-- The largest energy transfer Tm = 2mp²/ss equals 2mβ²γ²/(1 + 2γm/M + m²/M²), where γ = En/M and βγ = p/M. -/
theorem max_transfer_in_terms_of_lorentz_factor (m M p En ss Tm : ℝ) (hm : 0 < m) (hM : 0 < M) (hp : 0 < p) (eEn : En = √(M ^ 2 + p ^ 2))
    (ess : ss = M ^ 2 + m ^ 2 + 2 * m * En) (eTm : Tm = 2 * m * p ^ 2 / ss) :
    Tm = 2 * m * (p / M) ^ 2 / (1 + 2 * (En / M) * m / M + m ^ 2 / M ^ 2) := by
  subst eTm ess eEn
  field_simp
  ring

/-- The projectile's squared speed divided by the largest energy transfer, β²/Tm, equals ss/(2m·En²). -/
theorem speed_squared_over_max_transfer (m M p En ss Tm : ℝ) (hm : 0 < m) (hM : 0 < M) (hp : 0 < p) (eEn : En = √(M ^ 2 + p ^ 2))
    (ess : ss = M ^ 2 + m ^ 2 + 2 * m * En) (eTm : Tm = 2 * m * p ^ 2 / ss) :
    (p / En) ^ 2 / Tm = ss / (2 * m * En ^ 2) := by
  subst eTm ess eEn
  field_simp

/-- The factor kk/2 times the azimuthal 2π, divided by (2π)² and by the derivative with respect to u of the outgoing projectile's squared four-momentum minus M², equals 1/(8πp), whatever the transfer T. The cosine u is taken positive and the denominator nonzero. -/
theorem phase_space_factor_independent_of_transfer (m M p T u kk : ℝ) (hm : 0 < m) (hM : 0 < M) (hp : 0 < p) (hT : 0 < T) (hu : 0 < u)
    (hne : (2 * π) ^ 2 * deriv (fun u ↦ (√(M ^ 2 + p ^ 2) - T) ^ 2 - (p ^ 2 + (√(T * (T + 2 * m))) ^ 2 - 2 * p * √(T * (T + 2 * m)) * u) - M ^ 2) u ≠ 0)
    (ekk : kk = √(T * (T + 2 * m))) :
    kk / 2 * 2 * π / ((2 * π) ^ 2 * deriv (fun u ↦ (√(M ^ 2 + p ^ 2) - T) ^ 2 - (p ^ 2 + (√(T * (T + 2 * m))) ^ 2 - 2 * p * √(T * (T + 2 * m)) * u) - M ^ 2) u) = 1 / (8 * π * p) := by
  subst ekk
  have hder : HasDerivAt (fun u ↦ (√(M ^ 2 + p ^ 2) - T) ^ 2 - (p ^ 2 + (√(T * (T + 2 * m))) ^ 2 - 2 * p * √(T * (T + 2 * m)) * u) - M ^ 2) _ u :=
    ((((hasDerivAt_id' _).const_mul (2 * p * √(T * (T + 2 * m)))).const_sub (p ^ 2 + (√(T * (T + 2 * m))) ^ 2)).const_sub ((√(M ^ 2 + p ^ 2) - T) ^ 2)).sub_const (M ^ 2)
  rw [hder.deriv]
  field_simp
  ring

/-- The part of the contracted electron and projectile tensors common to both spins, (K·P)² + ts·P² with K·P = 4m·En + ts and P² = 4M² − ts, equals 16m²·En² + 4·ts·ss − 4m²·ts. -/
theorem shared_contraction_in_invariants (m M p T En ss ts : ℝ) (hm : 0 < m) (hM : 0 < M) (hp : 0 < p) (hT : 0 < T)
    (eEn : En = √(M ^ 2 + p ^ 2)) (ess : ss = M ^ 2 + m ^ 2 + 2 * m * En)
    (ets : ts = (-2) * m * T) :
    (4 * m * En + ts) ^ 2 + ts * (4 * M ^ 2 - ts) = 16 * m ^ 2 * En ^ 2 + 4 * ts * ss - 4 * m ^ 2 * ts := by
  subst ets ess eEn
  ring

/-- The tensor contraction for a spin-0 projectile, (4m·En + ts)² + ts(4M² − ts), equals 16m²·En² times the bracket B0s = 1 − β²T/Tm + mT/(2En²). -/
theorem spin_zero_contraction_as_bracket (m M p T En ss Tm B0s ts : ℝ) (hm : 0 < m) (hM : 0 < M) (hp : 0 < p) (hT : 0 < T)
    (eEn : En = √(M ^ 2 + p ^ 2)) (ess : ss = M ^ 2 + m ^ 2 + 2 * m * En)
    (eTm : Tm = 2 * m * p ^ 2 / ss)
    (eB0s : B0s = 1 - (p / En) ^ 2 * T / Tm + m * T / (2 * En ^ 2)) (ets : ts = (-2) * m * T) :
    (4 * m * En + ts) ^ 2 + ts * (4 * M ^ 2 - ts) = 16 * m ^ 2 * En ^ 2 * B0s := by
  subst ets eB0s eTm ess eEn
  field_simp
  ring

/-- The tensor contraction for a spin-1/2 projectile, which is the spin-0 expression plus ts(4m² + 2ts), equals 16m²·En² times the bracket B1s = 1 − β²T/Tm + T²/(2En²). -/
theorem spin_half_contraction_as_bracket (m M p T En ss Tm B1s ts : ℝ) (hm : 0 < m) (hM : 0 < M) (hp : 0 < p) (hT : 0 < T)
    (eEn : En = √(M ^ 2 + p ^ 2)) (ess : ss = M ^ 2 + m ^ 2 + 2 * m * En)
    (eTm : Tm = 2 * m * p ^ 2 / ss)
    (eB1s : B1s = 1 - (p / En) ^ 2 * T / Tm + T ^ 2 / (2 * En ^ 2)) (ets : ts = (-2) * m * T) :
    (4 * m * En + ts) ^ 2 + ts * (4 * M ^ 2 - ts) + ts * (4 * m ^ 2 + 2 * ts) = 16 * m ^ 2 * En ^ 2 * B1s := by
  subst ets eB1s eTm ess eEn
  field_simp
  ring

/-- At T = Tm the spin-0 bracket exceeds 1 − β², the end-point value of the part common to both spins, by the fraction m·Tm/(2M²). -/
theorem spin_zero_relative_excess_at_end_point (m M p En ss Tm : ℝ) (hm : 0 < m) (hM : 0 < M) (hp : 0 < p) (hne : 1 - (p / En) ^ 2 ≠ 0)
    (eEn : En = √(M ^ 2 + p ^ 2)) (ess : ss = M ^ 2 + m ^ 2 + 2 * m * En)
    (eTm : Tm = 2 * m * p ^ 2 / ss) :
    (1 - (p / √(M ^ 2 + p ^ 2)) ^ 2 * Tm / (2 * m * p ^ 2 / (M ^ 2 + m ^ 2 + 2 * m * √(M ^ 2 + p ^ 2))) + m * Tm / (2 * (√(M ^ 2 + p ^ 2)) ^ 2)) / (1 - (p / En) ^ 2) - 1 = m * Tm / (2 * M ^ 2) := by
  subst eTm ess eEn
  field_simp
  rw [Real.sq_sqrt (by positivity)]
  ring

/-- At T = Tm the spin-1/2 bracket exceeds 1 − β², the end-point value of the part common to both spins, by the fraction Tm²/(2M²). -/
theorem spin_half_relative_excess_at_end_point (m M p En ss Tm : ℝ) (hm : 0 < m) (hM : 0 < M) (hp : 0 < p) (hne : 1 - (p / En) ^ 2 ≠ 0)
    (eEn : En = √(M ^ 2 + p ^ 2)) (ess : ss = M ^ 2 + m ^ 2 + 2 * m * En)
    (eTm : Tm = 2 * m * p ^ 2 / ss) :
    (1 - (p / √(M ^ 2 + p ^ 2)) ^ 2 * Tm / (2 * m * p ^ 2 / (M ^ 2 + m ^ 2 + 2 * m * √(M ^ 2 + p ^ 2))) + Tm ^ 2 / (2 * (√(M ^ 2 + p ^ 2)) ^ 2)) / (1 - (p / En) ^ 2) - 1 = Tm ^ 2 / (2 * M ^ 2) := by
  subst eTm ess eEn
  field_simp
  rw [Real.sq_sqrt (by positivity)]
  ring

/-- The factor 2π/(mβ²Tm²) of the spectrum, multiplied by Tm/(4π), the energy transfer per unit centre-of-momentum solid angle, equals 1/(4β²p*²). Here p*² = m²p²/ss is the squared momentum of either particle in that frame. -/
theorem prefactor_per_centre_of_momentum_solid_angle (m M p En ss Tm : ℝ) (hm : 0 < m) (hM : 0 < M) (hp : 0 < p) (eEn : En = √(M ^ 2 + p ^ 2))
    (ess : ss = M ^ 2 + m ^ 2 + 2 * m * En) (eTm : Tm = 2 * m * p ^ 2 / ss) :
    2 * π / (m * (p / En) ^ 2 * Tm ^ 2) * Tm / (4 * π) = 1 / (4 * (p / En) ^ 2 * (m ^ 2 * p ^ 2 / ss)) := by
  subst eTm ess eEn
  field_simp

/-- At the energy transfer T = x·Tm, the spin-0 bracket equals 1 − β²(1 − m²/ss)x. -/
theorem spin_zero_bracket_linear_in_transfer_fraction (m M p x En ss Tm : ℝ) (hm : 0 < m) (hM : 0 < M) (hp : 0 < p) (hx : 0 < x)
    (eEn : En = √(M ^ 2 + p ^ 2)) (ess : ss = M ^ 2 + m ^ 2 + 2 * m * En)
    (eTm : Tm = 2 * m * p ^ 2 / ss) :
    1 - (p / √(M ^ 2 + p ^ 2)) ^ 2 * (x * Tm) / (2 * m * p ^ 2 / (M ^ 2 + m ^ 2 + 2 * m * √(M ^ 2 + p ^ 2))) + m * (x * Tm) / (2 * (√(M ^ 2 + p ^ 2)) ^ 2) = 1 - (p / En) ^ 2 * (1 - m ^ 2 / ss) * x := by
  subst eTm ess eEn
  field_simp
  ring

end KnockOnElectronSpectrumOfA
